import Mathlib

/-!
# Steiner's law for a hole etched by a constant depth per cycle

A vertical-walled hole in a silicon film is etched in cycles. Each saturated, isotropic cycle removes all silicon within the same distance ds of the present hole, which meets neither another hole nor the film's edge. After k cycles the wall has advanced by rs = k·ds. For a bounded convex hole of initial cross-sectional area Ag and initial perimeter Pg, Steiner's law, taken as given here, gives the area Ag + Pg·rs + π·rs² and the perimeter Pg + 2π·rs. A square window of side Ls has Ag = Ls² and Pg = 4·Ls. If one quadrant of that window is left filled with silicon, the resulting notched hole is not convex, and its area is taken as 3·Ls²/4 + 4·Ls·rs + (5π/4 − 1)·rs² for rs ≤ Ls/2. All variables, including the cycle number k, are positive reals.
-/

open Real

namespace SteinerSLawForAHole

/-- A square of side Ls + 2·rs exceeds the area Ls² + 4·Ls·rs + π·rs² of the etched square window, whose corners are rounded, by (4 − π)·rs². -/
theorem sharp_cornered_square_overcounts_etched_area (Ls rs : ℝ) (hLs : 0 < Ls) (hrs : 0 < rs) :
    (Ls + 2 * rs) ^ 2 - (Ls ^ 2 + 4 * Ls * rs + π * rs ^ 2) = (4 - π) * rs ^ 2 := by
  ring

/-- The derivative of the Steiner area Ag + Pg·rs + π·rs² with respect to the wall advance rs is the Steiner perimeter Pg + 2π·rs. -/
theorem deriv_steiner_area_eq_perimeter (rs Ag Pg : ℝ) (hrs : 0 < rs) (hAg : 0 < Ag) (hPg : 0 < Pg) :
    deriv (fun rs ↦ Ag + Pg * rs + π * rs ^ 2) rs = Pg + 2 * π * rs := by
  have hder : HasDerivAt (fun rs ↦ Ag + Pg * rs + π * rs ^ 2) _ rs :=
    (((hasDerivAt_id' _).const_mul Pg).const_add Ag).fun_add (((hasDerivAt_id' _).fun_pow 2).const_mul π)
  rw [hder.deriv]
  ring

/-- Applying Steiner's area formula with depth ds to the area and perimeter after k cycles gives the Steiner area after k + 1 cycles. -/
theorem steiner_step_gives_area_after_next_cycle (ds Ag Pg k : ℝ) (hds : 0 < ds) (hAg : 0 < Ag) (hPg : 0 < Pg) (hk : 0 < k) :
    Ag + Pg * k * ds + π * (k * ds) ^ 2 + (Pg + 2 * π * k * ds) * ds + π * ds ^ 2 = Ag + Pg * (k + 1) * ds + π * ((k + 1) * ds) ^ 2 := by
  ring

/-- The area removed in cycle k, the difference between the Steiner areas after k and k − 1 cycles, is Pg·ds + π·ds²·(2k − 1). -/
theorem area_removed_in_cycle (ds Ag Pg k : ℝ) (hds : 0 < ds) (hAg : 0 < Ag) (hPg : 0 < Pg) (hk : 0 < k) :
    Ag + Pg * k * ds + π * (k * ds) ^ 2 - (Ag + Pg * (k - 1) * ds + π * ((k - 1) * ds) ^ 2) = Pg * ds + π * ds ^ 2 * (2 * k - 1) := by
  ring

/-- The area removed per cycle, Pg·ds + π·ds²·(2k − 1), rises by 2π·ds² from cycle k to cycle k + 1, independently of k and of the initial perimeter Pg. -/
theorem removed_area_rises_by_constant_per_cycle (ds Pg k : ℝ) (hds : 0 < ds) (hPg : 0 < Pg) (hk : 0 < k) :
    Pg * ds + π * ds ^ 2 * (2 * (k + 1) - 1) - (Pg * ds + π * ds ^ 2 * (2 * k - 1)) = 2 * π * ds ^ 2 := by
  ring

/-- The quadratic term (5π/4 − 1)·rs² in the area of the notched hole has the second difference (5π/2 − 2)·ds² over the wall advances rs = (k − 1)·ds, k·ds and (k + 1)·ds. -/
theorem notched_hole_quadratic_term_second_difference (ds k : ℝ) (hds : 0 < ds) (hk : 0 < k) :
    (5 * π / 4 - 1) * (((k + 1) * ds) ^ 2 - 2 * (k * ds) ^ 2 + ((k - 1) * ds) ^ 2) = (5 * π / 2 - 2) * ds ^ 2 := by
  ring

end SteinerSLawForAHole
